import Mathlib

/-!
# Grain-boundary barrier in boron-doped polysilicon

Boron-doped polysilicon is modelled as a row of identical grains of length Ls. Each boundary carries Qs deep hole traps per area. A fraction fs of the boron concentration C forms uniform ionized acceptors of number density Ns = fs·C. A layer of width w on each side of a boundary has no free carriers; the rest is neutral. In SI units, qs is the elementary charge and es the absolute permittivity. All parameters are positive.

At distance x ≤ w from a boundary, the potential is φ(x) = qs·Ns·(w − x)²/(2·es). The barrier qs·φ(0) has a rising branch qs²·Ls²·Ns/(8·es) = A·C for Ns ≤ Qs/Ls (grains fully depleted) and a falling branch qs²·Qs²/(8·es·Ns) = B/C for Ns ≥ Qs/Ls (traps full). These expressions are taken as given. The number lam is a dimensionless scale factor.
-/

open Real

namespace GrainBoundaryBarrierInBoronDoped

/-- For the depletion potential φ, the quantity −2·es·φ′(0), with the derivative taken in x, equals 2·qs·Ns·w. This is the magnitude of the acceptor charge per area in the two depleted layers beside a boundary. -/
theorem boundary_field_matches_depletion_charge (w Ns es qs : ℝ) (hw : 0 < w) (hNs : 0 < Ns) (hes : 0 < es) (hqs : 0 < qs) :
    (-2) * es * deriv (fun x ↦ qs * Ns * (w - x) ^ 2 / (2 * es)) 0 = qs * 2 * Ns * w := by
  have hder : HasDerivAt (fun x ↦ qs * Ns * (w - x) ^ 2 / (2 * es)) _ 0 :=
    ((((hasDerivAt_id' _).const_sub w).fun_pow 2).const_mul (qs * Ns)).div_const (2 * es)
  rw [hder.deriv]
  field_simp
  ring

/-- At the critical doping Ns = Qs/Ls, the rising branch of the barrier takes the value qs²·Qs·Ls/(8·es). -/
theorem rising_branch_at_critical_doping (Ls Qs es qs : ℝ) (hLs : 0 < Ls) (hQs : 0 < Qs) (hes : 0 < es) (hqs : 0 < qs) :
    qs ^ 2 * Ls ^ 2 * (Qs / Ls) / (8 * es) = qs ^ 2 * Qs * Ls / (8 * es) := by
  field_simp

/-- At the critical doping Ns = Qs/Ls, the falling branch of the barrier takes the value qs²·Qs·Ls/(8·es). -/
theorem falling_branch_at_critical_doping (Ls Qs es qs : ℝ) (hLs : 0 < Ls) (hQs : 0 < Qs) (hes : 0 < es) (hqs : 0 < qs) :
    qs ^ 2 * Qs ^ 2 / (8 * es * (Qs / Ls)) = qs ^ 2 * Qs * Ls / (8 * es) := by
  field_simp

/-- The coefficient A = qs²·fs·Ls²/(8·es) of the rising branch is unchanged when the grain length is multiplied by lam and the active fraction is divided by lam². -/
theorem rising_coefficient_invariant_under_rescaling (Ls es qs fs lam : ℝ) (hLs : 0 < Ls) (hes : 0 < es) (hqs : 0 < qs) (hfs : 0 < fs)
    (hlam : 0 < lam) :
    qs ^ 2 * (fs / lam ^ 2) * (lam * Ls) ^ 2 / (8 * es) = qs ^ 2 * fs * Ls ^ 2 / (8 * es) := by
  field_simp

/-- The coefficient B = qs²·Qs²/(8·es·fs) of the falling branch is unchanged when the trap density is divided by lam and the active fraction is divided by lam². -/
theorem falling_coefficient_invariant_under_rescaling (Qs es qs fs lam : ℝ) (hQs : 0 < Qs) (hes : 0 < es) (hqs : 0 < qs) (hfs : 0 < fs)
    (hlam : 0 < lam) :
    qs ^ 2 * (Qs / lam) ^ 2 / (8 * es * fs / lam ^ 2) = qs ^ 2 * Qs ^ 2 / (8 * es * fs) := by
  field_simp

end GrainBoundaryBarrierInBoronDoped
